import Mathlib

/-!
# Nondemolition photon counting: population updates and the divergence between outcome distributions

Independent two-level atoms cross a lossless cavity one at a time, preserving its photon number n. Ideal Ramsey detection gives outcome 0 with probability cos²(θₙ/2) and outcome 1 otherwise, where θₙ = nφ₀ − φᵣ, with phase shift φ₀ per photon and Ramsey phase φᵣ. Each outcome updates the photon-number populations by Bayes' rule.

In the first two theorems, two photon numbers have populations u and 1 − u and give outcome 0 with probabilities qa and qb. Overall, outcome 0 has probability qbar = u·qa + (1 − u)·qb. The population u becomes u·qa/qbar after outcome 0 and u·(1 − qa)/(1 − qbar) after outcome 1.

In the last theorem, tk and tn are the phases θₖ and θₙ for photon numbers k and n, with tn treated as continuous. The Kullback–Leibler divergence between their outcome distributions is D = cos²(tk/2)·ln[cos²(tk/2)/cos²(tn/2)] + sin²(tk/2)·ln[sin²(tk/2)/sin²(tn/2)].
-/

open Real

namespace NondemolitionPhotonCountingPopulationUpdatesAnd

/-- For two photon numbers and qbar different from 0 and 1, the population u plus its increment averaged over the two outcomes of the next atom equals u. -/
theorem mean_population_unchanged_by_one_atom (u qa qb qbar : ℝ) (hu : 0 < u) (hqa : 0 < qa) (hqb : 0 < qb) (hne : qbar ≠ 0)
    (hne1 : 1 - qbar ≠ 0) (eqbar : qbar = u * qa + (1 - u) * qb) :
    qbar * (u * qa / qbar - u) + (1 - qbar) * (u * (1 - qa) / (1 - qbar) - u) + u = u := by
  subst eqbar
  field_simp
  ring

/-- For two photon numbers and qbar different from 0 and 1, the squared increment of the population u, averaged over the two outcomes of the next atom, equals u²(qa − qbar)²/[qbar(1 − qbar)]. -/
theorem mean_square_population_increment (u qa qb qbar : ℝ) (hu : 0 < u) (hqa : 0 < qa) (hqb : 0 < qb) (hne : qbar ≠ 0)
    (hne1 : 1 - qbar ≠ 0) (hne2 : qbar * (1 - qbar) ≠ 0)
    (eqbar : qbar = u * qa + (1 - u) * qb) :
    qbar * (u * qa / qbar - u) ^ 2 + (1 - qbar) * (u * (1 - qa) / (1 - qbar) - u) ^ 2 = u ^ 2 * (qa - qbar) ^ 2 / (qbar * (1 - qbar)) := by
  subst eqbar
  field_simp
  ring

/-- For a positive phase tk at which both outcomes have nonzero probability, the derivative of the divergence D with respect to tn vanishes at tn = tk, written here as 1 + dD/d(tn) = 1. -/
theorem kl_divergence_stationary_at_equal_phases (tk : ℝ) (htk : 0 < tk) (hne : (cos (tk / 2)) ^ 2 ≠ 0) (hne1 : (sin (tk / 2)) ^ 2 ≠ 0) :
    1 + deriv (fun tn ↦ (cos (tk / 2)) ^ 2 * log ((cos (tk / 2)) ^ 2 / (cos (tn / 2)) ^ 2) + (sin (tk / 2)) ^ 2 * log ((sin (tk / 2)) ^ 2 / (sin (tn / 2)) ^ 2)) tk = 1 := by
  have hder : HasDerivAt (fun tn ↦ (cos (tk / 2)) ^ 2 * log ((cos (tk / 2)) ^ 2 / (cos (tn / 2)) ^ 2) + (sin (tk / 2)) ^ 2 * log ((sin (tk / 2)) ^ 2 / (sin (tn / 2)) ^ 2)) _ tk :=
    ((((hasDerivAt_const _ ((cos (tk / 2)) ^ 2)).fun_div (((hasDerivAt_id' _).div_const 2).cos.fun_pow 2) (by positivity)).log (by positivity)).const_mul ((cos (tk / 2)) ^ 2)).fun_add ((((hasDerivAt_const _ ((sin (tk / 2)) ^ 2)).fun_div (((hasDerivAt_id' _).div_const 2).sin.fun_pow 2) (by positivity)).log (by positivity)).const_mul ((sin (tk / 2)) ^ 2))
  rw [hder.deriv]
  grind

end NondemolitionPhotonCountingPopulationUpdatesAnd
